import Mathlib

/-!
# Driven dynamics: phase-space contraction in a cubic flow and a bead dragged by a saturating trap

Two one-dimensional systems are treated. The first is the flow with velocity G(x) = −x³ and phase-space expansion rate Λ = G′ = −3x². Here x is the starting point, t > 0 the time, and xt = x/√(1 + 2x²t).

The second is an overdamped bead with friction coefficient zs, in a liquid at inverse temperature bet = 1/(k_B T), dragged by a trap moving at constant speed vs. Here x is the position relative to the trap centre. The assumed trap potential is Us = ks·ws²·ln cosh(x/ws), with central stiffness ks and distance ws beyond which the force saturates. Further, Fs = −ks·ws·tanh(x/ws), and fvs = exp(−bet·(Us + zs·vs·x)) is an unnormalised density. The parameters bet, ks, ws, zs, vs are positive. With diffusion coefficient D = 1/(bet·zs), a density f carries the probability current (Fs/zs − vs)·f − D·df/dx.
-/

open Real

namespace DrivenDynamicsPhaseSpaceContractionIn

/-- For t > 0, the trajectory xt = x/√(1 + 2x²t) satisfies the equation of motion d(xt)/dt = −xt³. -/
theorem trajectory_solves_cubic_flow (x t xt : ℝ) (ht : 0 < t) (hne : √(1 + 2 * x ^ 2 * t) ≠ 0)
    (ext : xt = x / √(1 + 2 * x ^ 2 * t)) :
    deriv (fun t ↦ x / √(1 + 2 * x ^ 2 * t)) t = -xt ^ 3 := by
  subst ext
  have hder : HasDerivAt (fun t ↦ x / √(1 + 2 * x ^ 2 * t)) _ t :=
    (hasDerivAt_const _ x).fun_div ((((hasDerivAt_id' _).const_mul (2 * x ^ 2)).const_add 1).sqrt (by positivity)) hne
  rw [hder.deriv]
  ring

/-- For t > 0, the time derivative of (3/2)·ln(1 + 2x²t) equals 3·xt², the phase-space contraction rate −Λ along the trajectory. -/
theorem antiderivative_of_contraction_rate (x t xt : ℝ) (ht : 0 < t) (hne : √(1 + 2 * x ^ 2 * t) ≠ 0)
    (ext : xt = x / √(1 + 2 * x ^ 2 * t)) :
    deriv (fun t ↦ 3 / 2 * log (1 + 2 * x ^ 2 * t)) t = 3 * xt ^ 2 := by
  subst ext
  have hder : HasDerivAt (fun t ↦ 3 / 2 * log (1 + 2 * x ^ 2 * t)) _ t :=
    ((((hasDerivAt_id' _).const_mul (2 * x ^ 2)).const_add 1).log (by positivity)).const_mul (3 / 2)
  rw [hder.deriv]
  grind

/-- For t > 0, the time derivative of (1/2)·ln(1 + 2x²t) equals the squared position xt² along the trajectory. -/
theorem antiderivative_of_squared_position (x t xt : ℝ) (ht : 0 < t) (hne : √(1 + 2 * x ^ 2 * t) ≠ 0)
    (ext : xt = x / √(1 + 2 * x ^ 2 * t)) :
    deriv (fun t ↦ log (1 + 2 * x ^ 2 * t) / 2) t = xt ^ 2 := by
  subst ext
  have hder : HasDerivAt (fun t ↦ log (1 + 2 * x ^ 2 * t) / 2) _ t :=
    ((((hasDerivAt_id' _).const_mul (2 * x ^ 2)).const_add 1).log (by positivity)).div_const 2
  rw [hder.deriv]
  grind

/-- The trap force −dUs/dx equals Fs = −ks·ws·tanh(x/ws). -/
theorem trap_force_is_negative_potential_gradient (x ks ws Fs : ℝ) (hks : 0 < ks) (hws : 0 < ws) (eFs : Fs = (-ks) * ws * tanh (x / ws)) :
    -deriv (fun x ↦ ks * ws ^ 2 * log (cosh (x / ws))) x = Fs := by
  subst eFs
  have hder : HasDerivAt (fun x ↦ ks * ws ^ 2 * log (cosh (x / ws))) _ x :=
    (((hasDerivAt_id' _).div_const ws).cosh.log (by positivity)).const_mul (ks * ws ^ 2)
  rw [hder.deriv]
  rw [Real.tanh_eq_sinh_div_cosh]
  field_simp

/-- The density fvs satisfies D·(d fvs/dx)/fvs = Fs/zs − vs, with D = 1/(bet·zs). That is, its probability current in the frame of the trap vanishes. -/
theorem dragged_bead_density_has_zero_current (x bet ks ws zs vs Fs Us fvs : ℝ) (hbet : 0 < bet) (hks : 0 < ks) (hws : 0 < ws)
    (hzs : 0 < zs) (hvs : 0 < vs) (eFs : Fs = (-ks) * ws * tanh (x / ws))
    (eUs : Us = ks * ws ^ 2 * log (cosh (x / ws)))
    (efvs : fvs = exp ((-bet) * (Us + zs * vs * x))) :
    deriv (fun x ↦ exp ((-bet) * (ks * ws ^ 2 * log (cosh (x / ws)) + zs * vs * x))) x / (bet * zs * fvs) = Fs / zs - vs := by
  subst efvs eUs eFs
  have hder : HasDerivAt (fun x ↦ exp ((-bet) * (ks * ws ^ 2 * log (cosh (x / ws)) + zs * vs * x))) _ x :=
    ((((((hasDerivAt_id' _).div_const ws).cosh.log (by positivity)).const_mul (ks * ws ^ 2)).fun_add ((hasDerivAt_id' _).const_mul (zs * vs))).const_mul (-bet)).exp
  rw [hder.deriv]
  simp only [Real.sinh_eq, Real.cosh_eq, Real.tanh_eq_sinh_div_cosh]
  field_simp
  ring

end DrivenDynamicsPhaseSpaceContractionIn
